import Mathlib

/-!
# Chlorine coverage and turnover in a cyclic etch with finite doses

A crystal is etched in cycles. Its surface has Ns chlorine sites per area, a fraction u of them occupied. During modification (duration t₁), Cl radicals of flux Γ stick with constant probability s on empty sites only. During removal (duration t₂), ions of flux J each release on average η·u Cl atoms as chlorides, with η constant.

The dimensionless doses are doseA = sΓt₁/Ns and doseB = ηJt₂/Ns. With tau the time within a step divided by its duration, the rate equations are du/dtau = doseA·(1−u) and du/dtau = −doseB·u, respectively. u0 is the occupancy at the start of the step or cycle considered.

In the periodic state, each cycle turns over Ns·F Cl atoms per area, where F = (1−exp(−doseA))·(1−exp(−doseB))/(1−exp(−doseA−doseB)). For a crystal with the diamond lattice, aa is the cube edge.
-/

open Real

namespace ChlorineCoverageAndTurnoverInA

/-- The atomic density 8/aa³ of the diamond lattice times the spacing aa/4 of its (100) planes equals 2/aa², the number of atoms per area in one such plane. -/
theorem diamond_density_mul_plane_spacing_eq_areal_density (aa : ℝ) (haa : 0 < aa) :
    8 / aa ^ 3 * (aa / 4) = 2 / aa ^ 2 := by
  field_simp
  ring

/-- The occupancy u = 1 − (1 − u0)·exp(−doseA·tau) satisfies the rate equation of the modification step, du/dtau = doseA·(1 − u). -/
theorem modification_occupancy_solves_rate_equation (doseA tau u0 : ℝ) (hdoseA : 0 < doseA) (htau : 0 < tau) (hu0 : 0 < u0) :
    deriv (fun tau ↦ 1 - (1 - u0) * exp ((-doseA) * tau)) tau = doseA * (1 - (1 - (1 - u0) * exp ((-doseA) * tau))) := by
  have hder : HasDerivAt (fun tau ↦ 1 - (1 - u0) * exp ((-doseA) * tau)) _ tau :=
    (((hasDerivAt_id' _).const_mul (-doseA)).exp.const_mul (1 - u0)).const_sub 1
  rw [hder.deriv]
  ring

/-- The occupancy u = u0·exp(−doseB·tau) satisfies the rate equation of the removal step, du/dtau = −doseB·u. -/
theorem removal_occupancy_solves_rate_equation (doseB tau u0 : ℝ) (hdoseB : 0 < doseB) (htau : 0 < tau) (hu0 : 0 < u0) :
    deriv (fun tau ↦ u0 * exp ((-doseB) * tau)) tau = (-doseB) * u0 * exp ((-doseB) * tau) := by
  have hder : HasDerivAt (fun tau ↦ u0 * exp ((-doseB) * tau)) _ tau :=
    ((hasDerivAt_id' _).const_mul (-doseB)).exp.const_mul u0
  rw [hder.deriv]
  ring

/-- A removal step that multiplies the occupied fraction by exp(−doseB), followed by a modification step that multiplies the empty fraction by exp(−doseA), takes the occupancy u0 to 1 − exp(−doseA) + exp(−doseA − doseB)·u0. -/
theorem occupancy_after_one_cycle_is_affine (doseA doseB u0 : ℝ) (hdoseA : 0 < doseA) (hdoseB : 0 < doseB) (hu0 : 0 < u0) :
    1 - (1 - u0 * exp (-doseB)) * exp (-doseA) = 1 - exp (-doseA) + exp ((-doseA) - doseB) * u0 := by
  simp only [Real.exp_add, Real.exp_sub, Real.exp_neg]
  field_simp
  ring

/-- For positive doses, the reciprocal of the chlorine turnover per site F equals 1 plus one term for each step: 1/F = 1 + 1/(exp(doseA) − 1) + 1/(exp(doseB) − 1). -/
theorem reciprocal_turnover_separates_by_step (doseA doseB : ℝ) (hdoseA : 0 < doseA) (hdoseB : 0 < doseB)
    (hne : (1 - exp (-doseA)) * (1 - exp (-doseB)) ≠ 0) (hne1 : exp doseA - 1 ≠ 0)
    (hne2 : exp doseB - 1 ≠ 0) :
    (1 - exp ((-doseA) - doseB)) / ((1 - exp (-doseA)) * (1 - exp (-doseB))) = 1 + 1 / (exp doseA - 1) + 1 / (exp doseB - 1) := by
  simp only [Real.exp_add, Real.exp_sub, Real.exp_neg]
  field_simp
  ring

/-- For positive doseB, the ratio of the ion dose doseB to the fraction 1 − exp(−doseB) of the bound chlorine that a removal step releases has the derivative exp(−doseB)·(exp(doseB) − 1 − doseB)/(1 − exp(−doseB))² with respect to doseB. -/
theorem deriv_ion_dose_over_released_fraction (doseB : ℝ) (hdoseB : 0 < doseB) (hne : 1 - exp (-doseB) ≠ 0)
    (hne1 : (1 - exp (-doseB)) ^ 2 ≠ 0) :
    deriv (fun doseB ↦ doseB / (1 - exp (-doseB))) doseB = exp (-doseB) * (exp doseB - 1 - doseB) / (1 - exp (-doseB)) ^ 2 := by
  have hder : HasDerivAt (fun doseB ↦ doseB / (1 - exp (-doseB))) _ doseB :=
    (hasDerivAt_id' _).fun_div ((hasDerivAt_id' _).fun_neg.exp.const_sub 1) hne
  rw [hder.deriv]
  simp only [Real.exp_add, Real.exp_sub, Real.exp_neg]
  field_simp

end ChlorineCoverageAndTurnoverInA
